# Reduced spin transforms on its own under a boost exactly when the Wigner rotations agree up to sign

A massive spin-1/2 particle in a superposition of momenta is viewed from a boosted frame, where the spin at each momentum has been turned by that momentum's own Wigner rotation. If an observer in the first frame knows only the spin density matrix, with the momentum traced out, does that fix the spin density matrix in the second frame?

```lean
import Mathlib

open Matrix

namespace ReducedSpinBoost

noncomputable section

variable {ι : Type*} [Fintype ι]

/-- The total probability carried by a spinor amplitude. -/
def weight (x : Fin 2 → ℂ) : ℝ := ∑ s, ‖x s‖ ^ 2

/-- The matrix `x x†` of a spinor `x`. -/
def spinProj (x : Fin 2 → ℂ) : Matrix (Fin 2) (Fin 2) ℂ := vecMulVec x (star x)

/-- The reduced spin matrix: the sum of `ψ i (ψ i)†` over the momenta `i`. -/
def reducedSpin (ψ : ι → Fin 2 → ℂ) : Matrix (Fin 2) (Fin 2) ℂ := ∑ i, spinProj (ψ i)

/-- The action of a boost on the spinor amplitudes: the Wigner rotation `U i` acts at
momentum `i`. -/
def boost (U : ι → Matrix (Fin 2) (Fin 2) ℂ) (ψ : ι → Fin 2 → ℂ) : ι → Fin 2 → ℂ :=
  fun i => U i *ᵥ ψ i

/-- The spinor orthogonal to `a`, with components `-a₁*` and `a₀*`. -/
def opposite (a : Fin 2 → ℂ) : Fin 2 → ℂ := ![-star (a 1), star (a 0)]

/-- Rotating a spinor conjugates its matrix `x x†` by the rotation. -/
theorem spinProj_mulVec (U : Matrix (Fin 2) (Fin 2) ℂ) (x : Fin 2 → ℂ) :
    spinProj (U *ᵥ x) = U * spinProj x * Uᴴ := by
  rw [spinProj, spinProj, Matrix.star_mulVec, Matrix.mul_vecMulVec, Matrix.vecMulVec_mul]

/-- After a boost, the reduced spin matrix is the sum of the separately rotated
contributions of the momenta. -/
theorem reducedSpin_boost (U : ι → Matrix (Fin 2) (Fin 2) ℂ) (ψ : ι → Fin 2 → ℂ) :
    reducedSpin (boost U ψ) = ∑ i, U i * spinProj (ψ i) * (U i)ᴴ := by
  simp only [reducedSpin, boost, spinProj_mulVec]

/-- For a normalised spinor, the opposite spinor has the complementary projector. -/
theorem spinProj_opposite (a : Fin 2 → ℂ) (ha : weight a = 1) :
    spinProj (opposite a) = 1 - spinProj a := by
  have hz : ∀ z : ℂ, z * star z = ((‖z‖ ^ 2 : ℝ) : ℂ) := fun z => by
    rw [← Complex.normSq_eq_norm_sq]; exact Complex.mul_conj z
  have hc : a 0 * star (a 0) + a 1 * star (a 1) = 1 := by
    simp only [weight, Fin.sum_univ_two] at ha
    rw [hz, hz, ← Complex.ofReal_add, ha, Complex.ofReal_one]
  have o01 : (1 : Matrix (Fin 2) (Fin 2) ℂ) 0 1 = 0 := by simp
  have o10 : (1 : Matrix (Fin 2) (Fin 2) ℂ) 1 0 = 0 := by simp
  apply Matrix.ext
  simp only [Fin.forall_fin_two, spinProj, opposite, Matrix.sub_apply, vecMulVec_apply,
    Pi.star_apply, Matrix.cons_val_zero, Matrix.cons_val_one, Matrix.cons_val_fin_one,
    star_neg, star_star, Matrix.one_apply_eq, o01, o10]
  refine ⟨⟨?_, ?_⟩, ?_, ?_⟩
  · linear_combination hc
  · ring
  · ring
  · linear_combination hc

/-- Two SU(2) rotations that act equally on all pure spin states agree up to sign. -/
theorem eq_or_eq_neg_of_same_action {U V : Matrix (Fin 2) (Fin 2) ℂ}
    (hU : U ∈ specialUnitaryGroup (Fin 2) ℂ) (hV : V ∈ specialUnitaryGroup (Fin 2) ℂ)
    (h : ∀ a, weight a = 1 → U * spinProj a * Uᴴ = V * spinProj a * Vᴴ) :
    U = V ∨ U = -V := by
  obtain ⟨hU1, hUd⟩ := mem_specialUnitaryGroup_iff.mp hU
  obtain ⟨hV1, hVd⟩ := mem_specialUnitaryGroup_iff.mp hV
  have hUU : Uᴴ * U = 1 := mem_unitaryGroup_iff'.mp hU1
  have hVV : Vᴴ * V = 1 := mem_unitaryGroup_iff'.mp hV1
  have hVV' : V * Vᴴ = 1 := mem_unitaryGroup_iff.mp hV1
  obtain ⟨W, hW⟩ : ∃ W, W = Vᴴ * U := ⟨_, rfl⟩
  -- the relative rotation commutes with every spin projector
  have comm : ∀ a, weight a = 1 → W * spinProj a = spinProj a * W := by
    intro a ha
    rw [hW]
    calc Vᴴ * U * spinProj a = Vᴴ * U * spinProj a * (Uᴴ * U) := by rw [hUU, mul_one]
      _ = Vᴴ * (U * spinProj a * Uᴴ) * U := by simp only [mul_assoc]
      _ = Vᴴ * (V * spinProj a * Vᴴ) * U := by rw [h a ha]
      _ = (Vᴴ * V) * spinProj a * (Vᴴ * U) := by simp only [mul_assoc]
      _ = spinProj a * (Vᴴ * U) := by rw [hVV, one_mul]
  have key : ∀ a b : ℂ, weight ![a, b] = 1 →
      W 0 0 * (a * star b) + W 0 1 * (b * star b)
        = a * star a * W 0 1 + a * star b * W 1 1 ∧
      W 1 0 * (a * star a) + W 1 1 * (b * star a)
        = b * star a * W 0 0 + b * star b * W 1 0 := by
    intro a b hn
    have e := congrFun (congrFun (comm _ hn) 0) 1
    have f := congrFun (congrFun (comm _ hn) 1) 0
    simp only [spinProj, Matrix.mul_apply, Fin.sum_univ_two, vecMulVec_apply, Pi.star_apply,
      Matrix.cons_val_zero, Matrix.cons_val_one, Matrix.cons_val_fin_one] at e f
    exact ⟨by linear_combination e, by linear_combination f⟩
  -- two test spinors force it to be a multiple of the identity
  obtain ⟨e, f⟩ := key 1 0 (by norm_num [weight, Fin.sum_univ_two])
  obtain ⟨g, -⟩ := key (3 / 5) (4 / 5) (by norm_num [weight, Fin.sum_univ_two])
  have s3 : star (3 / 5 : ℂ) = 3 / 5 := by simp
  have s4 : star (4 / 5 : ℂ) = 4 / 5 := by simp
  simp only [star_zero, star_one] at e f
  rw [s3, s4] at g
  have h01 : W 0 1 = 0 := by linear_combination -e
  have h10 : W 1 0 = 0 := by linear_combination f
  have hd : W 0 0 = W 1 1 := by linear_combination (25 / 12) * g - (7 / 12) * h01
  -- determinant one leaves only the two signs
  have hdet : W.det = 1 := by
    rw [hW, det_mul, det_conjTranspose, hVd, hUd]; simp
  rw [det_fin_two, h01, ← hd] at hdet
  have hsq : W 0 0 * W 0 0 = 1 := by linear_combination hdet
  have hUW : U = V * W := by rw [hW, ← mul_assoc, hVV', one_mul]
  rcases mul_self_eq_one_iff.mp hsq with c | c
  · left
    have h11 := hd.symm.trans c
    have : W = 1 := by
      ext i j; fin_cases i <;> fin_cases j <;> simp [h01, h10, c, h11]
    rw [hUW, this, mul_one]
  · right
    have h11 := hd.symm.trans c
    have : W = -1 := by
      ext i j; fin_cases i <;> fin_cases j <;> simp [h01, h10, c, h11]
    rw [hUW, this, mul_neg, mul_one]

/-- If the Wigner rotations at two momenta differ by more than a sign, there are two states
with probability 1/2 at each momentum and reduced spin matrix `1/2`, whose reduced spin
matrices after the boost differ. -/
theorem same_spin_different_after_boost {U₁ U₂ : Matrix (Fin 2) (Fin 2) ℂ}
    (hU₁ : U₁ ∈ specialUnitaryGroup (Fin 2) ℂ) (hU₂ : U₂ ∈ specialUnitaryGroup (Fin 2) ℂ)
    (hne : U₂ ≠ U₁) (hneg : U₂ ≠ -U₁) :
    ∃ x y : Fin 2 → Fin 2 → ℂ,
      (∀ i, weight (x i) = 1 / 2) ∧ (∀ i, weight (y i) = 1 / 2) ∧
      reducedSpin x = (1 / 2 : ℂ) • 1 ∧ reducedSpin y = (1 / 2 : ℂ) • 1 ∧
      reducedSpin (boost ![U₁, U₂] x) ≠ reducedSpin (boost ![U₁, U₂] y) := by
  -- a spin direction that the two rotations treat differently
  obtain ⟨a, ha, hdiff⟩ : ∃ a, weight a = 1 ∧
      U₁ * spinProj a * U₁ᴴ ≠ U₂ * spinProj a * U₂ᴴ := by
    by_contra hno
    rcases eq_or_eq_neg_of_same_action hU₁ hU₂
      (fun a ha => by by_contra hc; exact hno ⟨a, ha, hc⟩) with h | h
    · exact hne h.symm
    · exact hneg (by rw [h, neg_neg])
  obtain ⟨c, hn⟩ : ∃ c : ℂ, ‖c‖ ^ 2 = 1 / 2 :=
    ⟨⟨1 / 2, 1 / 2⟩, by rw [← Complex.normSq_eq_norm_sq, Complex.normSq_apply]; norm_num⟩
  have hcc : c * star c = 1 / 2 := by
    have h1 : c * star c = (Complex.normSq c : ℂ) := Complex.mul_conj c
    rw [h1, Complex.normSq_eq_norm_sq, hn]; norm_num
  have hw : ∀ v, weight (c • v) = 1 / 2 * weight v := fun v => by
    simp only [weight, Pi.smul_apply, smul_eq_mul, norm_mul, mul_pow, Finset.mul_sum, hn]
  have hp : ∀ v, spinProj (c • v) = (1 / 2 : ℂ) • spinProj v := fun v => by
    ext i j
    simp only [spinProj, vecMulVec_apply, Matrix.smul_apply, Pi.smul_apply, Pi.star_apply,
      smul_eq_mul, star_mul']
    linear_combination (v i * star (v j)) * hcc
  have hb : weight (opposite a) = 1 := by
    rw [← ha]
    simp only [weight, opposite, Fin.sum_univ_two, Matrix.cons_val_zero, Matrix.cons_val_one,
      Matrix.cons_val_fin_one, norm_neg, norm_star]
    ring
  have hq := spinProj_opposite a ha
  have u1 : U₁ * U₁ᴴ = 1 := mem_unitaryGroup_iff.mp (mem_specialUnitaryGroup_iff.mp hU₁).1
  have u2 : U₂ * U₂ᴴ = 1 := mem_unitaryGroup_iff.mp (mem_specialUnitaryGroup_iff.mp hU₂).1
  -- exchange the spinor and its opposite between the two momenta
  refine ⟨![c • a, c • opposite a], ![c • opposite a, c • a], ?_, ?_, ?_, ?_, ?_⟩
  · exact Fin.forall_fin_two.mpr ⟨(hw a).trans (by rw [ha, mul_one]),
      (hw (opposite a)).trans (by rw [hb, mul_one])⟩
  · exact Fin.forall_fin_two.mpr ⟨(hw (opposite a)).trans (by rw [hb, mul_one]),
      (hw a).trans (by rw [ha, mul_one])⟩
  · simp only [reducedSpin, Fin.sum_univ_two, Matrix.cons_val_zero, Matrix.cons_val_one,
      Matrix.cons_val_fin_one, hp, hq]
    module
  · simp only [reducedSpin, Fin.sum_univ_two, Matrix.cons_val_zero, Matrix.cons_val_one,
      Matrix.cons_val_fin_one, hp, hq]
    module
  · intro h
    apply hdiff
    simp only [reducedSpin_boost, Fin.sum_univ_two, Matrix.cons_val_zero, Matrix.cons_val_one,
      Matrix.cons_val_fin_one, hp, hq, mul_smul_comm, smul_mul_assoc, mul_sub, sub_mul,
      mul_one, u1, u2] at h
    linear_combination (norm := module) h

/-- For a state of sharp momentum `k`, a sum over momenta of terms that vanish at zero
amplitude reduces to the term at `k`. -/
theorem sum_sharp_momentum [DecidableEq ι] {M : Type*} [AddCommMonoid M]
    (f : ι → (Fin 2 → ℂ) → M) (hf : ∀ i, f i 0 = 0) (k : ι) (a : Fin 2 → ℂ) :
    ∑ i, f i ((Pi.single k a : ι → Fin 2 → ℂ) i) = f k a := by
  rw [Finset.sum_eq_single k]
  · rw [Pi.single_eq_same]
  · intro b _ hb
    rw [Pi.single_eq_of_ne hb, hf]
  · exact fun h => absurd (Finset.mem_univ k) h

/-- The reduced spin matrix after a boost is a function of the reduced spin matrix before it,
for all normalised states, if and only if the Wigner rotations at all momenta agree up to
sign. -/
theorem transformation_law_iff (U : ι → Matrix (Fin 2) (Fin 2) ℂ)
    (hU : ∀ i, U i ∈ specialUnitaryGroup (Fin 2) ℂ) :
    (∃ Φ : Matrix (Fin 2) (Fin 2) ℂ → Matrix (Fin 2) (Fin 2) ℂ,
      ∀ ψ : ι → Fin 2 → ℂ, ∑ i, weight (ψ i) = 1 →
        reducedSpin (boost U ψ) = Φ (reducedSpin ψ)) ↔
    ∀ i j, U i = U j ∨ U i = -U j := by
  classical
  constructor
  · rintro ⟨Φ, hΦ⟩ i j
    have p0 : spinProj 0 = 0 := by ext s t; simp [spinProj, vecMulVec_apply]
    have w0 : weight 0 = 0 := by simp [weight]
    refine eq_or_eq_neg_of_same_action (hU i) (hU j) fun a ha => ?_
    -- states of sharp momentum show what the law does to a pure spin state
    have sharp : ∀ k, U k * spinProj a * (U k)ᴴ = Φ (spinProj a) := by
      intro k
      have h1 := hΦ (Pi.single k a)
        ((sum_sharp_momentum (fun _ => weight) (fun _ => w0) k a).trans ha)
      have h2 : reducedSpin (Pi.single k a : ι → Fin 2 → ℂ) = spinProj a :=
        sum_sharp_momentum (fun _ => spinProj) (fun _ => p0) k a
      have h3 := sum_sharp_momentum (fun i x => U i * spinProj x * (U i)ᴴ)
        (fun i => by simp only [p0, mul_zero, zero_mul]) k a
      rw [reducedSpin_boost, h2] at h1
      exact h3.symm.trans h1
    rw [sharp i, sharp j]
  · intro h
    rcases isEmpty_or_nonempty ι with hι | ⟨⟨k⟩⟩
    · exact ⟨id, fun ψ hψ => by simp at hψ⟩
    · -- the signs cancel in the conjugation
      refine ⟨fun ρ => U k * ρ * (U k)ᴴ, fun ψ _ => ?_⟩
      change reducedSpin (boost U ψ) = U k * reducedSpin ψ * (U k)ᴴ
      rw [reducedSpin_boost, reducedSpin, Finset.mul_sum, Finset.sum_mul]
      refine Finset.sum_congr rfl fun i _ => ?_
      rcases h i k with e | e
      · rw [e]
      · rw [e, conjTranspose_neg, neg_mul, neg_mul, mul_neg, neg_neg]

end

end ReducedSpinBoost
```

```lean
#print axioms ReducedSpinBoost.same_spin_different_after_boost
#print axioms ReducedSpinBoost.transformation_law_iff
```

```
'ReducedSpinBoost.same_spin_different_after_boost' depends on axioms: [propext, Classical.choice, Quot.sound]
'ReducedSpinBoost.transformation_law_iff' depends on axioms: [propext, Classical.choice, Quot.sound]
```

## The particle and its boost

The particle takes finitely many momenta $p_i$, labelled by the elements $i$ of a finite type `ι`. At each momentum it has a spinor amplitude $\psi_i\in\mathbb C^2$, with components numbered 0 and 1. The probability of momentum $p_i$ is `weight (ψ i)`, the squared norm of $\psi_i$, and a normalised state has total weight 1. For a spinor $x$ write $P(x)=xx^\dagger$; this is `spinProj x`, and it is a projector when $x$ has weight 1. Tracing out the momentum leaves

$$\rho=\sum_i P(\psi_i),$$

which is `reducedSpin ψ`.

A boost $\Lambda$ sends $p_i$ to $\Lambda p_i$ and $\psi_i$ to $U_i\psi_i$, where $U_i\in SU(2)$ is the Wigner rotation. The function `boost` keeps the label $i$, which stands for $p_i$ before the boost and for $\Lambda p_i$ after it. Distinct momenta stay distinct, so the relabelling doesn't affect the sum over $i$.

The theorems take the $U_i$ as arbitrary elements of $SU(2)$; they don't compute them from a boost and a momentum. The spin components at each momentum are defined through a chosen standard boost from the rest frame, so $\rho$ and the $U_i$ depend on that choice; the theorems apply to whichever choice is made. The finite set of momenta idealises a continuous wave packet.

## What the two theorems say

`transformation_law_iff` concerns a function $\Phi$ that gives the new reduced spin matrix $\rho'$ from the old one, $\rho'=\Phi(\rho)$, for every normalised state. Such a function exists if and only if $U_i=U_j$ or $U_i=-U_j$ for all $i,j$. Nothing is asked of $\Phi$ beyond being a function: it needn't be linear, continuous or positive. With a single momentum the condition holds trivially, and there is a law.

`same_spin_different_after_boost` treats two momenta with $U_2\neq\pm U_1$. It provides two states that both have probability 1/2 at each momentum and reduced spin matrix $\tfrac12\mathbb 1$, yet have different reduced spin matrices after the boost. So even $\rho$ and the momentum probabilities together don't always determine $\rho'$. In Lean the two momenta carry the labels 0 and 1, and `![U₁, U₂]` assigns $U_1$ to label 0 and $U_2$ to label 1.

For relativistic quantum mechanics, within this model of a free particle with finitely many momenta, this means that a spin density matrix without its momentum information can't be carried from one inertial frame to another by any rule valid for all states as soon as the Wigner rotations at two of the momenta differ by more than a sign.

## Rotations that act alike on every spin

Rotating a spinor conjugates its matrix:

$$P(Ux)=(Ux)(Ux)^\dagger=U\,P(x)\,U^\dagger .$$

This is `spinProj_mulVec`. Summed over momenta it becomes `reducedSpin_boost`, $\rho'=\sum_i U_iP(\psi_i)U_i^\dagger$.

Now suppose that $U,V\in SU(2)$ satisfy $UP(a)U^\dagger=VP(a)V^\dagger$ for every unit spinor $a$. Put $W=V^\dagger U$. Multiplying by $V^\dagger$ on the left and by $U$ on the right gives

$$W P(a)=P(a)W .$$

Two choices of $a$ are enough to determine $W$ up to sign.

- For $a=(1,0)$, the off-diagonal entries of this equation give $W_{01}=0$ and $W_{10}=0$.
- For $a=(3/5,4/5)$, the upper right entry reads $\tfrac{12}{25}W_{00}+\tfrac{16}{25}W_{01}=\tfrac{9}{25}W_{01}+\tfrac{12}{25}W_{11}$, so $W_{00}=W_{11}$.

Thus $W=W_{00}\mathbb 1$. Since $\det W=\overline{\det V}\,\det U=1$, we have $W_{00}^2=1$, hence $W=\pm\mathbb 1$ and $U=VW=\pm V$.

This is `eq_or_eq_neg_of_same_action`. Its step `comm` is the commutation relation, `key` writes out the two off-diagonal entries for a general spinor, and `linear_combination` checks that the combinations of these equations written in the code give the wanted relations between the entries of $W$.

## Exchanging a spinor and its opposite

For a unit spinor $a=(a_0,a_1)$ let $\tilde a=(-a_1^*,a_0^*)$, which is `opposite a`. Then

$$P(\tilde a)=\begin{pmatrix}|a_1|^2&-a_0a_1^*\\-a_1a_0^*&|a_0|^2\end{pmatrix}=\mathbb 1-P(a),$$

because $|a_0|^2+|a_1|^2=1$. This is `spinProj_opposite`.

If $U_2\neq\pm U_1$, the previous result supplies a unit spinor $a$ for which $R_1=U_1P(a)U_1^\dagger$ and $R_2=U_2P(a)U_2^\dagger$ differ. Choose a number $c$ with $|c|^2=1/2$; the file takes $c=(1+i)/2$, whose phase has no effect on the projectors. The two states are

$$x=(c\,a,\;c\,\tilde a),\qquad y=(c\,\tilde a,\;c\,a),$$

with the entry for label 0 first. Each entry has weight 1/2, and both states have $\rho=\tfrac12\bigl(P(a)+\mathbb 1-P(a)\bigr)=\tfrac12\mathbb 1$. After the boost,

$$\rho'_x=\tfrac12(R_1+\mathbb 1-R_2),\qquad \rho'_y=\tfrac12(\mathbb 1-R_1+R_2).$$

Their difference is $R_1-R_2\neq0$. The Lean proof runs the last step in reverse: it assumes $\rho'_x=\rho'_y$, and the final `linear_combination` derives $R_1=R_2$.

For a numerical case, take $U_1=\mathbb 1$ and let $U_2$ be a rotation by 90° about the $y$ axis, an angle chosen for simple arithmetic:

$$U_2=\frac1{\sqrt2}\begin{pmatrix}1&-1\\1&1\end{pmatrix},\qquad a=\begin{pmatrix}1\\0\end{pmatrix},\qquad \tilde a=\begin{pmatrix}0\\1\end{pmatrix}.$$

State $x$ has spin up at the first momentum and spin down at the second; state $y$ has the reverse. Here $R_1=\begin{pmatrix}1&0\\0&0\end{pmatrix}$ and $R_2=\tfrac12\begin{pmatrix}1&1\\1&1\end{pmatrix}$, so

$$\rho'_x=\frac14\begin{pmatrix}3&-1\\-1&1\end{pmatrix},\qquad \rho'_y=\frac14\begin{pmatrix}1&1\\1&3\end{pmatrix}.$$

Both states were unpolarised before the boost. Afterwards the mean of $\sigma_z$ is $+\tfrac12$ in the first and $-\tfrac12$ in the second.

## From a law to a common rotation, and back

Suppose that a law $\Phi$ exists. Put a unit spinor $a$ at a single momentum $k$ and zero at all the others. This state is normalised, its reduced spin matrix is $P(a)$, and after the boost it is $U_kP(a)U_k^\dagger$. Therefore

$$U_kP(a)U_k^\dagger=\Phi(P(a))\quad\text{for every }k.$$

The right-hand side doesn't depend on $k$, so any two rotations $U_i$ and $U_j$ act alike on every $P(a)$ and must agree up to sign. In Lean, `Pi.single k a` is the state of sharp momentum, and `sum_sharp_momentum` evaluates the three sums involved: the total weight and the reduced spin matrix before and after the boost.

Conversely, suppose that all the rotations agree up to sign, and fix one momentum $k$. Then $U_i=\pm U_k$, and the sign appears twice in each conjugation and cancels:

$$\rho'=\sum_i U_iP(\psi_i)U_i^\dagger=U_k\,\rho\,U_k^\dagger .$$

This is the required law. If `ι` is empty there are no normalised states, and any $\Phi$ serves.

## A law for a fixed momentum profile

The answer depends on which states the law has to cover. The theorem admits all normalised states, including those in which spin and momentum are entangled. A narrower model would fix momentum amplitudes $f_i$ with $\sum_i|f_i|^2=1$ and admit only product states $\psi_i=f_i\chi$, with $\chi$ a unit spinor. Then $\rho=\chi\chi^\dagger$ and

$$\rho'=\sum_i|f_i|^2\,U_i\,\rho\,U_i^\dagger,$$

so a law exists whatever the rotations are. This law, which is derived here by hand and is not one of the file's theorems, contains the momentum probabilities $|f_i|^2$, so in general it changes when they do.
